import Mathlib

/-!
# Finite-size coefficient of the configurational temperature and a virial identity for a three-site φ⁴ ring

For a classical microcanonical system of N sites with one coordinate each, the configurational temperature is T[1 − κ/N] to first order, with κ = (1 + d ln ℓ/d ln τ)/c_v. Here τ is kT, ℓ the mean potential curvature per site and c_v the heat capacity per site in units of k, all as N → ∞. For a positive homogeneous polynomial potential of even degree n, the values c_v = 1/2 + 1/n and d ln ℓ/d ln τ = (n − 2)/n are taken as given.

The φ⁴ ring models polar displacements in a perovskite. For three sites, in reduced units, x1, x2, x3 are the displacements and gs > 0 is the neighbour coupling. The potential energy U3 sums (x² − 1)²/4 over sites and gs/2 times the squared displacement difference over bonds. The gradient components ∂U3/∂x1, ∂U3/∂x2, ∂U3/∂x3 are w1, w2, w3, given explicitly as hypotheses.
-/

open Real

namespace FiniteSizeCoefficientOfTheConfigurational

/-- For degree n > 0, the expression (1 + (n − 2)/n)/(1/2 + 1/n) for the finite-size coefficient κ of a homogeneous potential simplifies to 4(n − 1)/(n + 2). -/
theorem finite_size_coefficient_of_homogeneous_potential (n : ℝ) (hn : 0 < n) :
    (1 + (n - 2) / n) / (1 / 2 + 1 / n) = 4 * (n - 1) / (n + 2) := by
  field_simp
  ring

/-- For the three-site φ⁴ ring, the potential energy minus half the virial sum x1·w1 + x2·w2 + x3·w3 equals (3 − x1⁴ − x2⁴ − x3⁴)/4, independently of the coupling gs. -/
theorem three_site_ring_potential_minus_half_virial (x1 x2 x3 gs U3 w1 w2 w3 : ℝ) (hgs : 0 < gs)
    (eU3 : U3 = ((x1 ^ 2 - 1) ^ 2 + (x2 ^ 2 - 1) ^ 2 + (x3 ^ 2 - 1) ^ 2) / 4 + gs * ((x2 - x1) ^ 2 + (x3 - x2) ^ 2 + (x1 - x3) ^ 2) / 2)
    (ew1 : w1 = x1 ^ 3 - x1 + gs * (2 * x1 - x2 - x3))
    (ew2 : w2 = x2 ^ 3 - x2 + gs * (2 * x2 - x3 - x1))
    (ew3 : w3 = x3 ^ 3 - x3 + gs * (2 * x3 - x1 - x2)) :
    U3 - (x1 * w1 + x2 * w2 + x3 * w3) / 2 = (3 - x1 ^ 4 - x2 ^ 4 - x3 ^ 4) / 4 := by
  subst ew3 ew2 ew1 eU3
  ring

end FiniteSizeCoefficientOfTheConfigurational
